import Mathlib

/-!
# Hole diffusion current in a reverse-biased p⁺n diode

A long p⁺n diode is under large reverse bias. In its neutral n-type base, the electron density equals the donor density Nd, and the hole density p is much smaller. Recombination runs through one trap level with equal electron and hole lifetimes s. m is the intrinsic carrier density, and u is the distance of the trap level from the intrinsic level divided by kT.

x is the distance from the depletion edge into the base, p0 the equilibrium hole density, D the hole diffusivity and L the hole diffusion length. The hole density is zero at x = 0 and tends to p0 deep in the base.

For the temperature dependence, y = 1/kT, and the gap is linear in temperature, with Eb its value extrapolated to T = 0. D and s do not depend on temperature.
-/

open Real

namespace HoleDiffusionCurrentInAReverse

/-- The Shockley–Read–Hall net recombination rate in the neutral base, with p neglected against Nd in the denominator, equals the excess hole density p − m²/Nd divided by the effective lifetime s·(1 + 2m·cosh u/Nd). -/
theorem base_recombination_rate_eq_excess_holes_over_lifetime (p Nd m s u : ℝ) (hp : 0 < p) (hNd : 0 < Nd) (hm : 0 < m) (hs : 0 < s) (hu : 0 < u) :
    (p * Nd - m ^ 2) / (s * (Nd + 2 * m * cosh u)) = (p - m ^ 2 / Nd) / (s * (1 + 2 * m * cosh u / Nd)) := by
  field_simp

/-- For the hole density profile p0·(1 − exp(−x/L)), the diffusivity times the density gradient at the depletion edge x = 0 is D·p0/L. This is the magnitude of the hole diffusion flux there. -/
theorem diffusivity_mul_hole_gradient_at_depletion_edge (L D p0 : ℝ) (hL : 0 < L) (hD : 0 < D) (hp0 : 0 < p0) :
    D * deriv (fun x ↦ p0 * (1 - exp ((-x) / L))) 0 = D * p0 / L := by
  have hder : HasDerivAt (fun x ↦ p0 * (1 - exp ((-x) / L))) _ 0 :=
    (((hasDerivAt_id' _).fun_neg.div_const L).exp.const_sub 1).const_mul p0
  rw [hder.deriv]
  simp
  ring

/-- For a diffusion current proportional to y⁻³·exp(−Eb·y), the activation energy, defined as minus the derivative of the logarithm of the current with respect to y = 1/kT, is Eb + 3/y, that is, Eb + 3kT. -/
theorem activation_energy_of_diffusion_current (y Eb : ℝ) (hy : 0 < y) (hEb : 0 < Eb) :
    -deriv (fun y ↦ log (1 / y ^ 3 * exp ((-Eb) * y))) y = Eb + 3 / y := by
  have hder : HasDerivAt (fun y ↦ log (1 / y ^ 3 * exp ((-Eb) * y))) _ y :=
    (((hasDerivAt_const _ 1).fun_div ((hasDerivAt_id' _).fun_pow 3) (by positivity)).fun_mul ((hasDerivAt_id' _).const_mul (-Eb)).exp).log (by positivity)
  rw [hder.deriv]
  field_simp
  ring

end HoleDiffusionCurrentInAReverse
